import Mathlib

/-!
# Mass shell on a tilted plane and the light-front mass sum for two constituents

Free particles are on their mass shells, with ħ = c = 1, metric (+,−,−,−) and p⁺ = p⁰ + p³. Their state is specified on the null plane t + z = 0 or on the plane t + βz = 0, which is spacelike for 0 < β < 1.

On the null plane, two constituents have masses ma and mb and carry the fractions y and 1 − y of the total momentum P⁺. Their transverse momenta pa and pb are taken along one axis, so the total transverse momentum is pa + pb.

For the tilted plane, be is β, p0 is a particle's energy p⁰ and p3 is its momentum p³ along z. The combinations h = p0 + be·p3 and q = p3 + be·p0 are the energy variable and the longitudinal momentum belonging to that plane. The tilt parameter is ε = 1 − be².
-/

open Real

namespace MassShellOnATiltedPlane

/-- For positive masses and y > 0, y ≠ 1, the sum of (transverse momentum² + mass²)/fraction over two constituents, minus the squared total transverse momentum, equals the same sum formed with the relative transverse momenta pa − y(pa + pb) and pb − (1 − y)(pa + pb). -/
theorem two_body_light_front_sum_in_relative_momenta (y ma mb pa pb : ℝ) (hy : 0 < y) (hma : 0 < ma) (hmb : 0 < mb) (hne : 1 - y ≠ 0) :
    (pa ^ 2 + ma ^ 2) / y + (pb ^ 2 + mb ^ 2) / (1 - y) - (pa + pb) ^ 2 = ((pa - y * (pa + pb)) ^ 2 + ma ^ 2) / y + ((pb - (1 - y) * (pa + pb)) ^ 2 + mb ^ 2) / (1 - y) := by
  field_simp
  ring

/-- For β > 0, the energy variable h and the longitudinal momentum q of the plane t + βz = 0 satisfy h² − q² = ε((p⁰)² − (p³)²), with ε = 1 − β². -/
theorem tilted_energy_sq_sub_longitudinal_momentum_sq (be p0 p3 : ℝ) (hbe : 0 < be) :
    (p0 + be * p3) ^ 2 - (p3 + be * p0) ^ 2 = (1 - be ^ 2) * (p0 ^ 2 - p3 ^ 2) := by
  ring

end MassShellOnATiltedPlane
